import Mathlib

/-!
# One electron and two fixed nuclei: steps in bounding the ground-state energy

An electron of mass mus (in electron masses) moves between fixed nuclei of charge number Zs, Rs Bohr radii apart. In scaled units (energy mus·Zs² hartree, separation ρ=Zs·mus·Rs), its Hamiltonian is h = −Δ/2 − 1/r_A − 1/r_B, without nuclear repulsion.

r is the distance from a fixed point, z a radial field's constant magnitude. ell is the free length in ‖ψ/r‖ ≤ ell‖Δψ‖+‖ψ‖/ell, and −Lam the resulting lower bound on h for ell<1/4. m1, m2 are two particles' masses, p1, p2 their momenta along one axis. nf=‖f‖² and ng=‖∇f‖², for f orthogonal to the united-atom (ρ=0) ground state.

For unit-exponent 1s orbitals φ_A, φ_B at scaled separation w, Sov=⟨φ_A,φ_B⟩, Jc=⟨φ_A,φ_A/r_B⟩ and Kx=⟨φ_A,φ_B/r_A⟩; tt and vv are the mean kinetic and potential energies of φ_A+φ_B. Their closed forms and the energy expansions are taken as given.
-/

open Real

namespace OneElectronAndTwoFixedNuclei

/-- For the outward radial field F of magnitude 1/(2r), F² − ∇·F equals −1/(4r²) at r > 0, with the divergence written in its radial form. -/
theorem hardy_field_square_sub_divergence (r : ℝ) (hr : 0 < r) :
    (1 / (2 * r)) ^ 2 - deriv (fun r ↦ r ^ 2 / (2 * r)) r / r ^ 2 = (-1) / (4 * r ^ 2) := by
  have hder : HasDerivAt (fun r ↦ r ^ 2 / (2 * r)) _ r :=
    ((hasDerivAt_id' _).fun_pow 2).fun_div ((hasDerivAt_id' _).const_mul 2) (by positivity)
  rw [hder.deriv]
  field_simp
  ring

/-- For the outward radial field F of constant magnitude z > 0, F² − ∇·F equals z² − 2z/r at r > 0, with the divergence written in its radial form. -/
theorem constant_radial_field_square_sub_divergence (r z : ℝ) (hr : 0 < r) (hz : 0 < z) :
    z ^ 2 - deriv (fun r ↦ r ^ 2 * z) r / r ^ 2 = z ^ 2 - 2 * z / r := by
  have hder : HasDerivAt (fun r ↦ r ^ 2 * z) _ r :=
    ((hasDerivAt_id' _).fun_pow 2).mul_const z
  rw [hder.deriv]
  field_simp
  ring

/-- The lower-bound constant Lam = 2/(ell(1 − 4·ell)) splits into 2/ell + 8/(1 − 4·ell), for positive ell other than 1/4. -/
theorem lower_bound_constant_partial_fractions (ell Lam : ℝ) (hell : 0 < ell) (hne : 1 - 4 * ell ≠ 0)
    (eLam : Lam = 2 / ell / (1 - 4 * ell)) :
    Lam = 2 / ell + 8 / (1 - 4 * ell) := by
  subst eLam
  grind

/-- Along one axis, with the momenta as real numbers, the kinetic energy of two particles is that of the total momentum with the total mass plus that of the relative momentum (m2·p1 − m1·p2)/(m1 + m2) with the reduced mass. -/
theorem pair_kinetic_energy_eq_centre_of_mass_add_relative (m1 m2 p1 p2 : ℝ) (hm1 : 0 < m1) (hm2 : 0 < m2) :
    p1 ^ 2 / (2 * m1) + p2 ^ 2 / (2 * m2) = (p1 + p2) ^ 2 / (2 * (m1 + m2)) + ((m2 * p1 - m1 * p2) / (m1 + m2)) ^ 2 / (2 * m1 * m2 / (m1 + m2)) := by
  field_simp
  ring

/-- Averaging the spectral-gap expression (3/2)‖f‖² and the gradient expression ‖∇f‖²/4 − 2‖f‖² with weights 3/5 and 2/5 gives (‖f‖² + ‖∇f‖²)/10. -/
theorem weighted_average_of_gap_and_gradient_bounds (nf ng : ℝ) (hnf : 0 < nf) (hng : 0 < ng) :
    3 / 5 * (3 / 2) * nf + 2 / 5 * (ng / 4 - 2 * nf) = (nf + ng) / 10 := by
  ring

/-- The truncated small-separation energy −2 + 8ρ²/3, at ρ = Zs·mus·Rs and multiplied by the energy unit mus·Zs², equals −2·mus·Zs² + 8·mus³·Zs⁴·Rs²/3. -/
theorem small_separation_expansion_in_atomic_units (Zs mus Rs : ℝ) (hZs : 0 < Zs) (hmus : 0 < mus) (hRs : 0 < Rs) :
    mus * Zs ^ 2 * ((-2) + 8 * (Zs * mus * Rs) ^ 2 / 3) = (-2) * mus * Zs ^ 2 + 8 * mus ^ 3 * Zs ^ 4 * Rs ^ 2 / 3 := by
  ring

/-- The truncated large-separation energy −1/2 − 1/ρ − 9/(4ρ⁴), at ρ = Zs·mus·Rs and multiplied by the energy unit mus·Zs², equals −mus·Zs²/2 − Zs/Rs − 9/(4·mus³·Zs²·Rs⁴). -/
theorem large_separation_expansion_in_atomic_units (Zs mus Rs : ℝ) (hZs : 0 < Zs) (hmus : 0 < mus) (hRs : 0 < Rs) :
    mus * Zs ^ 2 * ((-1) / 2 - 1 / (Zs * mus * Rs) - 9 / (4 * (Zs * mus * Rs) ^ 4)) = (-mus) * Zs ^ 2 / 2 - Zs / Rs - 9 / (4 * mus ^ 3 * Zs ^ 2 * Rs ^ 4) := by
  field_simp

/-- The given kinetic and potential energies of the trial function φ_A + φ_B with orbital exponent 1 add up to −1/2 − (Jc + Kx)/(1 + Sov). -/
theorem trial_energy_at_unit_exponent (w Jc Kx Sov tt vv : ℝ) (hw : 0 < w) (eJc : Jc = (1 - (1 + w) * exp ((-2) * w)) / w)
    (eKx : Kx = (1 + w) * exp (-w)) (eSov : Sov = (1 + w + w ^ 2 / 3) * exp (-w))
    (ett : tt = (1 - Sov + 2 * Kx) / (2 * (1 + Sov)))
    (evv : vv = (-(1 + Jc + 2 * Kx)) / (1 + Sov)) :
    tt + vv = (-1) / 2 - (Jc + Kx) / (1 + Sov) := by
  subst evv ett eSov eKx eJc
  field_simp
  ring

/-- With their given closed forms, the exchange integral Kx minus the overlap Sov divided by the separation w equals (2w/3 − 1/w)·exp(−w). -/
theorem exchange_sub_overlap_over_separation (w Kx Sov : ℝ) (hw : 0 < w) (eKx : Kx = (1 + w) * exp (-w))
    (eSov : Sov = (1 + w + w ^ 2 / 3) * exp (-w)) :
    Kx - Sov / w = (2 * w / 3 - 1 / w) * exp (-w) := by
  subst eSov eKx
  field_simp
  ring

end OneElectronAndTwoFixedNuclei
